import Mathlib

/-!
# Second-order quasienergy shift and crossing energy of a driven two-level model of H₂⁺

H₂⁺ with clamped nuclei is driven by a field F cos ωt along its axis, in the dipole approximation. The model keeps an even state g and an odd state u, without ionisation or damping. Ds is the gap Δ from g up to u, Vs is the coupling V = dF with transition dipole d, and Ws is the photon energy W = ħω; all are positive.

At zero field the Floquet states |g,m⟩ and |u,m⟩ have quasienergies −Δ/2 + mW and Δ/2 + mW. The field connects |g,m⟩ to |u,m±1⟩ with matrix element −V/2. For V ≪ Δ and W near Δ/2, second-order perturbation theory shifts |g,0⟩ and |u,−2⟩ by opposite amounts, so they cross where 2W = Δ + V²Δ/(Δ² − W²), up to fourth-order terms. The perturbation expressions are taken as premises; the theorems prove their algebraic simplification.
-/

open Real

namespace SecondOrderQuasienergyShiftAndCrossing

/-- For W ≠ Δ, the second-order shift of |g,0⟩ due to |u,1⟩ and |u,−1⟩, −(V²/4)(1/(Δ + W) + 1/(Δ − W)), equals −V²Δ/(2(Δ² − W²)). -/
theorem second_order_shift_terms_combine (Ds Vs Ws : ℝ) (hDs : 0 < Ds) (hVs : 0 < Vs) (hWs : 0 < Ws) (hne : Ds - Ws ≠ 0)
    (hne1 : 2 * (Ds ^ 2 - Ws ^ 2) ≠ 0) :
    (-Vs ^ 2) / 4 * (1 / (Ds + Ws) + 1 / (Ds - Ws)) = (-Vs ^ 2) * Ds / (2 * (Ds ^ 2 - Ws ^ 2)) := by
  grind

/-- With W = Δ/2 inserted in its second-order term, the expression (Δ + V²Δ/(Δ² − W²))/2 for the photon energy at the crossing equals Δ/2 + 2V²/(3Δ). -/
theorem crossing_energy_expression_at_half_gap (Ds Vs : ℝ) (hDs : 0 < Ds) (hVs : 0 < Vs) (hne : Ds ^ 2 - (Ds / 2) ^ 2 ≠ 0) :
    (Ds + Vs ^ 2 * Ds / (Ds ^ 2 - (Ds / 2) ^ 2)) / 2 = Ds / 2 + 2 * Vs ^ 2 / (3 * Ds) := by
  field_simp
  ring

end SecondOrderQuasienergyShiftAndCrossing
